import Mathlib

/-!
# Read cylinder and barrier of a charged dislocation

A straight dislocation in an n-type semiconductor traps fs electrons per repeat length cs. It fully depletes a cylinder of radius R, outside which the field vanishes. The donors are immobile, singly ionised and of uniform density Ns. In SI units, es is the permittivity εrε₀, qs the elementary charge and th the thermal energy kT.

Taken as given are R² = fs/(π·cs·Ns) and the scale U₀ = qs²·fs/(2π·es·cs) of an electron's potential energy. The trapped electrons lie on a core surface of radius r₀ < R, and the donors continue through the core. The barrier from the neutral crystal to this surface is taken as Ub = Ks·(nu·ln(nu/nu0) − nu + nu0). Here nu = fs/cs counts trapped electrons and nu0 = π·r₀²·Ns counts core donors, both per unit length, and Ks = qs²/(4π·es).
-/

open Real

namespace ReadCylinderAndBarrierOfA

/-- The energy scale U₀ divided by the squared radius R² of the Read cylinder equals qs²·Ns/(2·es), which does not depend on the trapped charge. -/
theorem energy_scale_div_radius_sq (fs cs Ns es qs : ℝ) (hfs : 0 < fs) (hcs : 0 < cs) (hNs : 0 < Ns) (hes : 0 < es)
    (hqs : 0 < qs) :
    qs ^ 2 * fs / (2 * π * es * cs) / (fs / (π * cs * Ns)) = qs ^ 2 * Ns / (2 * es) := by
  field_simp

/-- At fixed nu0 and Ks, the derivative of the barrier Ub with respect to the number nu of trapped electrons per unit length is Ks·ln(nu/nu0). -/
theorem barrier_deriv_trapped_line_density (nu nu0 Ks : ℝ) (hnu : 0 < nu) (hnu0 : 0 < nu0) (hKs : 0 < Ks) :
    deriv (fun nu ↦ Ks * (nu * log (nu / nu0) - nu + nu0)) nu = Ks * log (nu / nu0) := by
  have hder : HasDerivAt (fun nu ↦ Ks * (nu * log (nu / nu0) - nu + nu0)) _ nu :=
    ((((hasDerivAt_id' _).fun_mul (((hasDerivAt_id' _).div_const nu0).log (by positivity))).fun_sub (hasDerivAt_id' _)).add_const nu0).const_mul Ks
  rw [hder.deriv]
  field_simp
  ring

/-- At fixed nu and Ks, the slope nu0·∂Ub/∂nu0 of the barrier against the logarithm of the number of core donors per unit length is −Ks·(nu − nu0). -/
theorem barrier_deriv_log_core_donors (nu nu0 Ks : ℝ) (hnu : 0 < nu) (hnu0 : 0 < nu0) (hKs : 0 < Ks) :
    nu0 * deriv (fun nu0 ↦ Ks * (nu * log (nu / nu0) - nu + nu0)) nu0 = (-Ks) * (nu - nu0) := by
  have hder : HasDerivAt (fun nu0 ↦ Ks * (nu * log (nu / nu0) - nu + nu0)) _ nu0 :=
    ((((((hasDerivAt_const _ nu).fun_div (hasDerivAt_id' _) (by positivity)).log (by positivity)).const_mul nu).sub_const nu).fun_add (hasDerivAt_id' _)).const_mul Ks
  rw [hder.deriv]
  field_simp
  ring

/-- The squared radius R² times the ratio th/U₀ equals 2·es·th/(qs²·Ns), which is twice the square of the Debye length. -/
theorem radius_sq_mul_thermal_ratio_eq_two_debye_length_sq (fs cs Ns es qs th : ℝ) (hfs : 0 < fs) (hcs : 0 < cs) (hNs : 0 < Ns) (hes : 0 < es)
    (hqs : 0 < qs) (hth : 0 < th) :
    fs / (π * cs * Ns) * th / (qs ^ 2 * fs / (2 * π * es * cs)) = 2 * es * th / (qs ^ 2 * Ns) := by
  field_simp

end ReadCylinderAndBarrierOfA
